import Mathlib

/-!
# Orbital reduction factor of Ni²⁺ in MgO from the susceptibility at two temperatures

Independent Ni²⁺ ions (d⁸, S = 1) occupy octahedral sites in MgO. Spin–orbit and Zeeman terms are treated to second order, with the orbital moment reduced by a factor κ. The premises from this model are the susceptibility χ = C/T + χ₀ and the ratio τ = C/χ₀ = g²Δ/(12κ²k_B), where Δ is the cubic-field gap and g the isotropic spin-resonance factor. The susceptibilities χ₁ and χ₂ are measured at temperatures T₁ and T₂.

In the theorems, ta is T₁, tb is T₂, and rr is r = χ₂T₂/(χ₁T₁). Further, tauS is τ, gg is g, dd is Δ/k_B (the gap expressed as a temperature), and kapS is κ = g√(Δ/(12k_Bτ)). AmpS is A = r(T₂ − T₁)/[(r − 1)(T₂ − rT₁)], the factor that amplifies a relative error of r in τ.
-/

open Real

namespace OrbitalReductionFactorOfNiIn

/-- The value τ = (T₂ − rT₁)/(r − 1) satisfies (τ + T₂)/(τ + T₁) = r, provided r ≠ 1 and τ + T₁ ≠ 0. -/
theorem tau_reproduces_susceptibility_ratio (rr ta tb tauS : ℝ) (hrr : 0 < rr) (hta : 0 < ta) (htb : 0 < tb) (hne : rr - 1 ≠ 0)
    (hne1 : tauS + ta ≠ 0) (etauS : tauS = (tb - rr * ta) / (rr - 1)) :
    (tauS + tb) / (tauS + ta) = rr := by
  subst etauS
  grind

/-- At fixed temperatures, τ = (T₂ − rT₁)/(r − 1) has the logarithmic derivative (r/τ) dτ/dr = −A, provided r ≠ 1 and τ ≠ 0. -/
theorem log_derivative_of_tau_in_ratio_eq_neg_amplification (rr ta tb AmpS tauS : ℝ) (hrr : 0 < rr) (hta : 0 < ta) (htb : 0 < tb)
    (hne : (rr - 1) * (tb - rr * ta) ≠ 0) (hne1 : rr - 1 ≠ 0) (hne2 : tauS ≠ 0)
    (eAmpS : AmpS = rr * (tb - ta) / ((rr - 1) * (tb - rr * ta)))
    (etauS : tauS = (tb - rr * ta) / (rr - 1)) :
    rr * deriv (fun rr ↦ (tb - rr * ta) / (rr - 1)) rr / tauS = -AmpS := by
  subst etauS eAmpS
  have hder : HasDerivAt (fun rr ↦ (tb - rr * ta) / (rr - 1)) _ rr :=
    (((hasDerivAt_id' _).mul_const ta).const_sub tb).fun_div ((hasDerivAt_id' _).sub_const 1) hne1
  rw [hder.deriv]
  field_simp
  ring

/-- At fixed Δ, r and temperatures, the orbital reduction factor κ = g√(Δ/(12k_Bτ)), taken to be nonzero, obeys (1/κ) ∂κ/∂g = 1/g. -/
theorem relative_derivative_of_kappa_in_g_eq_inverse_g (rr ta tb gg dd tauS kapS : ℝ) (hrr : 0 < rr) (hta : 0 < ta) (htb : 0 < tb)
    (hgg : 0 < gg) (hdd : 0 < dd) (hne : rr - 1 ≠ 0) (hne1 : 12 * tauS ≠ 0) (hne2 : kapS ≠ 0)
    (hne3 : 12 * ((tb - rr * ta) / (rr - 1)) ≠ 0) (etauS : tauS = (tb - rr * ta) / (rr - 1))
    (ekapS : kapS = gg * √(dd / (12 * tauS))) :
    deriv (fun gg ↦ gg * √(dd / (12 * ((tb - rr * ta) / (rr - 1))))) gg / kapS = 1 / gg := by
  subst ekapS etauS
  have hder : HasDerivAt (fun gg ↦ gg * √(dd / (12 * ((tb - rr * ta) / (rr - 1))))) _ gg :=
    (hasDerivAt_id' _).mul_const (√(dd / (12 * ((tb - rr * ta) / (rr - 1)))))
  rw [hder.deriv]
  grind

/-- At fixed g, r and temperatures, the orbital reduction factor κ, taken to be nonzero, has the logarithmic derivative (Δ/κ) ∂κ/∂Δ = 1/2 with respect to the cubic-field gap. -/
theorem log_derivative_of_kappa_in_gap_eq_half (rr ta tb gg dd tauS kapS : ℝ) (hrr : 0 < rr) (hta : 0 < ta) (htb : 0 < tb)
    (hgg : 0 < gg) (hdd : 0 < dd) (hne : rr - 1 ≠ 0) (hne1 : 12 * tauS ≠ 0) (hne2 : kapS ≠ 0)
    (hne3 : 12 * ((tb - rr * ta) / (rr - 1)) ≠ 0) (etauS : tauS = (tb - rr * ta) / (rr - 1))
    (ekapS : kapS = gg * √(dd / (12 * tauS))) :
    dd * deriv (fun dd ↦ gg * √(dd / (12 * ((tb - rr * ta) / (rr - 1))))) dd / kapS = 1 / 2 := by
  subst ekapS etauS
  have hder : HasDerivAt (fun dd ↦ gg * √(dd / (12 * ((tb - rr * ta) / (rr - 1))))) _ dd :=
    (((hasDerivAt_id' _).div_const (12 * ((tb - rr * ta) / (rr - 1)))).sqrt (by positivity)).const_mul gg
  rw [hder.deriv]
  grind

end OrbitalReductionFactorOfNiIn
